import Mathlib

/-!
# Nucleation barrier of a cylindrical crystal nucleus spanning a thin film

A cylindrical crystalline nucleus of radius r spans an amorphous film of thickness t between two electrodes. Its formation energy is 2πrtw − πr²(tg − 2s), with constant side-wall energy per area w, free energy released per crystallised volume g, and energy rise per area of each electrode interface s. The critical radius is rs. In scaled_barrier_as_constant_plus_square alone, s is the threshold thickness, 2·(interface energy rise)/g.

Two films sharing these energies have thicknesses x1, x2 and nucleation barriers u1, u2; q is the critical radius in the second. From these follow the side-wall energy ge, the free energy released per volume de, the slope me1 of thickness²/barrier against thickness, the threshold thickness ce where that line reaches zero, and ae = (x1 − ce)/(x2 − x1).
-/

open Real

namespace NucleationBarrierOfACylindricalCrystal

/-- The derivative of the nucleus formation energy with respect to the radius r is zero at rs = tw/(tg − 2s). -/
theorem formation_energy_stationary_at_critical_radius (t g s w rs : ℝ) (ht : 0 < t) (hg : 0 < g) (hs : 0 < s) (hw : 0 < w)
    (hne : t * g - 2 * s ≠ 0) (ers : rs = t * w / (t * g - 2 * s)) :
    deriv (fun r ↦ 2 * π * r * t * w - π * r ^ 2 * (t * g - 2 * s)) rs = 0 := by
  subst ers
  have hder : HasDerivAt (fun r ↦ 2 * π * r * t * w - π * r ^ 2 * (t * g - 2 * s)) _ (t * w / (t * g - 2 * s)) :=
    ((((hasDerivAt_id' _).const_mul (2 * π)).mul_const t).mul_const w).fun_sub ((((hasDerivAt_id' _).fun_pow 2).const_mul π).mul_const (t * g - 2 * s))
  rw [hder.deriv]
  grind

/-- At the critical radius rs, the formation energy of the nucleus equals πw²t²/(tg − 2s). -/
theorem formation_energy_at_critical_radius (t g s w rs : ℝ) (ht : 0 < t) (hg : 0 < g) (hs : 0 < s) (hw : 0 < w)
    (hne : t * g - 2 * s ≠ 0) (ers : rs = t * w / (t * g - 2 * s)) :
    2 * π * rs * t * w - π * rs ^ 2 * (t * g - 2 * s) = π * w ^ 2 * t ^ 2 / (t * g - 2 * s) := by
  subst ers
  field_simp
  ring

/-- For film thickness t and threshold thickness s, the scaled barrier t²/(t − s) equals 4s + (t − 2s)²/(t − s). -/
theorem scaled_barrier_as_constant_plus_square (t s : ℝ) (ht : 0 < t) (hs : 0 < s) (hne : t - s ≠ 0) :
    t ^ 2 / (t - s) = 4 * s + (t - 2 * s) ^ 2 / (t - s) := by
  field_simp
  ring

/-- To first order, a small relative change in the second film's barrier u2 changes the side-wall energy ge by the same relative amount, with x2 and q held fixed. -/
theorem side_wall_energy_relative_sensitivity_to_barrier (x2 u2 q ge : ℝ) (hx2 : 0 < x2) (hu2 : 0 < u2) (hq : 0 < q)
    (ege : ge = u2 / (π * x2 * q)) :
    deriv (fun u2 ↦ u2 / (π * x2 * q)) u2 * u2 / ge = 1 := by
  subst ege
  have hder : HasDerivAt (fun u2 ↦ u2 / (π * x2 * q)) _ u2 :=
    (hasDerivAt_id' _).div_const (π * x2 * q)
  rw [hder.deriv]
  field_simp

/-- To first order, a small relative change in the critical radius q changes the side-wall energy ge by the opposite relative amount, with x2 and u2 held fixed. -/
theorem side_wall_energy_relative_sensitivity_to_critical_radius (x2 u2 q ge : ℝ) (hx2 : 0 < x2) (hu2 : 0 < u2) (hq : 0 < q)
    (ege : ge = u2 / (π * x2 * q)) :
    deriv (fun q ↦ u2 / (π * x2 * q)) q * q / ge = -1 := by
  subst ege
  have hder : HasDerivAt (fun q ↦ u2 / (π * x2 * q)) _ q :=
    (hasDerivAt_const _ u2).fun_div ((hasDerivAt_id' _).const_mul (π * x2)) (by positivity)
  rw [hder.deriv]
  field_simp
  ring

/-- To first order, a small relative change in the first film's barrier u1 changes the free energy released per volume, de, by ae times that relative amount. The second barrier, the critical radius q and both thicknesses are held fixed. -/
theorem driving_force_relative_sensitivity_to_first_barrier (x1 x2 u1 u2 q me1 ce ae ge de : ℝ) (hx1 : 0 < x1) (hx2 : 0 < x2) (hu1 : 0 < u1)
    (hu2 : 0 < u2) (hq : 0 < q) (hne : x2 - x1 ≠ 0) (hne1 : u1 * me1 ≠ 0) (hne2 : de ≠ 0)
    (eme1 : me1 = (x2 ^ 2 / u2 - x1 ^ 2 / u1) / (x2 - x1))
    (ece : ce = x1 - x1 ^ 2 / (u1 * me1)) (eae : ae = (x1 - ce) / (x2 - x1))
    (ege : ge = u2 / (π * x2 * q)) (ede : de = π * ge ^ 2 * me1) :
    deriv (fun u1 ↦ π * (u2 / (π * x2 * q)) ^ 2 * ((x2 ^ 2 / u2 - x1 ^ 2 / u1) / (x2 - x1))) u1 * u1 / de = ae := by
  subst ede ege eae ece eme1
  have hder : HasDerivAt (fun u1 ↦ π * (u2 / (π * x2 * q)) ^ 2 * ((x2 ^ 2 / u2 - x1 ^ 2 / u1) / (x2 - x1))) _ u1 :=
    ((((hasDerivAt_const _ (x1 ^ 2)).fun_div (hasDerivAt_id' _) (by positivity)).const_sub (x2 ^ 2 / u2)).div_const (x2 - x1)).const_mul (π * (u2 / (π * x2 * q)) ^ 2)
  rw [hder.deriv]
  field_simp
  ring

end NucleationBarrierOfACylindricalCrystal
